import Mathlib

/-!
# Nucleation barrier and growth of a hemispherical electrodeposited nucleus

A metal nucleus is electrodeposited as a hemisphere of radius r on a flat substrate that passes no ions. At contact angle π/2 its base costs no energy. The solution is dilute and at rest, migration is absent, and the diffusion field is quasi-steady and undisturbed by other nuclei.

gs is the metal–solution interfacial energy per area, vm the metal's molar volume, and q = zFη the free energy released per mole deposited (ion charge number z, Faraday constant F, cathodic overpotential η). ds is the ions' diffusion coefficient, c0 their bulk concentration, cs their surface concentration, and ceq the surface concentration at which deposition and dissolution balance. Charge transfer gives the flux density k(cs − ceq), with rate coefficient k. rho is the distance from the centre of the base, t the time since the nucleus's birth, and x its radius at birth.
-/

open Real

namespace NucleationBarrierAndGrowthOfA

/-- At the critical radius r = 2·gs·vm/q, the hemisphere's free energy of formation, 2π·gs·r² − 2π·r³·q/(3·vm), equals one third of the interfacial energy 2π·gs·r² of its cap. -/
theorem formation_free_energy_at_critical_radius (gs vm q : ℝ) (hgs : 0 < gs) (hvm : 0 < vm) (hq : 0 < q) :
    2 * π * gs * (2 * gs * vm / q) ^ 2 - 2 * π * (2 * gs * vm / q) ^ 3 * q / (3 * vm) = 2 * π * gs * (2 * gs * vm / q) ^ 2 / 3 := by
  field_simp
  ring

/-- For the concentration field c0 − (c0 − cs)·r/rho, the diffusion flux density into the nucleus, ds times the radial derivative at rho = r, equals ds·(c0 − cs)/r. -/
theorem diffusion_flux_density_at_cap (r ds c0 cs : ℝ) (hr : 0 < r) (hds : 0 < ds) (hc0 : 0 < c0) (hcs : 0 < cs) :
    ds * deriv (fun rho ↦ c0 - (c0 - cs) * r / rho) r = ds * (c0 - cs) / r := by
  have hder : HasDerivAt (fun rho ↦ c0 - (c0 - cs) * r / rho) _ r :=
    ((hasDerivAt_const _ ((c0 - cs) * r)).fun_div (hasDerivAt_id' _) (by positivity)).const_sub c0
  rw [hder.deriv]
  field_simp
  ring

/-- For t > 0, the radius r(t) = √(x² + 2·ds·c0·vm·t) satisfies the diffusion-limited growth law dr/dt = ds·c0·vm/r. -/
theorem square_root_radius_satisfies_diffusion_limited_growth_law (vm ds c0 t x : ℝ) (hvm : 0 < vm) (hds : 0 < ds) (hc0 : 0 < c0) (ht : 0 < t) (hx : 0 < x) :
    deriv (fun t ↦ √(x ^ 2 + 2 * ds * c0 * vm * t)) t = ds * c0 * vm / √(x ^ 2 + 2 * ds * c0 * vm * t) := by
  have hder : HasDerivAt (fun t ↦ √(x ^ 2 + 2 * ds * c0 * vm * t)) _ t :=
    (((hasDerivAt_id' _).const_mul (2 * ds * c0 * vm)).const_add (x ^ 2)).sqrt (by positivity)
  rw [hder.deriv]
  ring

/-- At the surface concentration cs = (ds·c0/r + k·ceq)/(ds/r + k), which comes from balancing diffusion against charge transfer, the flux density k·(cs − ceq) equals (c0 − ceq)/(r/ds + 1/k). -/
theorem flux_density_with_diffusion_and_charge_transfer_in_series (r ds c0 k ceq : ℝ) (hr : 0 < r) (hds : 0 < ds) (hc0 : 0 < c0) (hk : 0 < k)
    (hceq : 0 < ceq) :
    k * ((ds * c0 / r + k * ceq) / (ds / r + k) - ceq) = (c0 - ceq) / (r / ds + 1 / k) := by
  field_simp
  ring

end NucleationBarrierAndGrowthOfA
